import Mathlib

/-!
# Oxide growth rate and chlorine flux during the oxidation of silicon

Silicon is oxidised in oxygen containing a chlorine source, and q is the current thickness of the oxide. Oxidant has concentration co at the outer surface, diffuses through the oxide with diffusivity dox, and reacts at the silicon interface with first-order rate constant kr. Each unit volume of oxide consumes n oxidant molecules. In steady state the reaction resistance 1/kr and the diffusion resistance q/dox add, so the growth rate is (co/n)/(1/kr + q/dox).

Chlorine has diffusivity d in the oxide and concentration cs just inside the outer surface. Full capture holds its concentration at zero at the interface. Storage in transit is neglected, so its profile is taken to be linear, cs·(1 − y/q), where y is the depth below the outer surface. All quantities are positive.
-/

open Real

namespace OxideGrowthRateAndChlorineFlux

/-- The oxide growth rate with reaction and diffusion resistances in series equals B/(2q + A), with growth constants B = 2·dox·co/n and A = 2·dox/kr. -/
theorem series_resistance_growth_rate_eq_linear_parabolic_form (q kr n co dox : ℝ) (hq : 0 < q) (hkr : 0 < kr) (hn : 0 < n) (hco : 0 < co)
    (hdox : 0 < dox) :
    co / n / (1 / kr + q / dox) = 2 * dox * co / n / (2 * q + 2 * dox / kr) := by
  field_simp
  ring

/-- For the linear chlorine profile cs·(1 − y/q), the diffusive flux, −d times the derivative of the concentration with respect to the depth y, equals d·cs/q. -/
theorem chlorine_flux_of_linear_profile (q d cs y : ℝ) (hq : 0 < q) (hd : 0 < d) (hcs : 0 < cs) (hy : 0 < y) :
    (-d) * deriv (fun y ↦ cs * (1 - y / q)) y = d * cs / q := by
  have hder : HasDerivAt (fun y ↦ cs * (1 - y / q)) _ y :=
    (((hasDerivAt_id' _).div_const q).const_sub 1).const_mul cs
  rw [hder.deriv]
  ring

end OxideGrowthRateAndChlorineFlux
